import Mathlib

/-!
# Vaporisation enthalpy of germanium from miscalibrated pressures

Solid germanium is in equilibrium with its monatomic ideal vapour, and the measured pressures differ from the true ones by a factor. Differences are gas minus solid, per mole. The heat capacity difference C is taken as constant and positive.

u is the inverse temperature 1/T and r the gas constant. The vaporisation enthalpy at T is Hm = A + C/u, with A its constant part. The standard vaporisation entropy is B − C log u, with B its constant part. Gm is the standard Gibbs energy of vaporisation, and lnK = −Gm·u/r is the logarithm of the true pressure over the standard pressure. g is a constant ratio of apparent to true pressure, t0 the reference temperature, and q the derivative with respect to T of the logarithm of a ratio that varies with temperature.
-/

open Real

namespace VaporisationEnthalpyOfGermaniumFromMiscalibrated

/-- If all pressures are wrong by the same factor g, −r times the derivative of the logarithm of the apparent pressure with respect to 1/T is still the true vaporisation enthalpy Hm at that temperature. -/
theorem second_law_enthalpy_unchanged_by_constant_pressure_factor (u A B C r g Hm : ℝ) (hu : 0 < u) (hA : 0 < A) (hB : 0 < B) (hC : 0 < C) (hr : 0 < r)
    (hg : 0 < g) (eHm : Hm = A + C / u) :
    (-r) * deriv (fun u ↦ (-(A + C / u - (B - C * log u) / u)) * u / r + log g) u = Hm := by
  subst eHm
  have hder : HasDerivAt (fun u ↦ (-(A + C / u - (B - C * log u) / u)) * u / r + log g) _ u :=
    ((((((hasDerivAt_const _ C).fun_div (hasDerivAt_id' _) (by positivity)).const_add A).fun_sub (((((hasDerivAt_id' _).log (by positivity)).const_mul C).const_sub B).fun_div (hasDerivAt_id' _) (by positivity))).fun_neg.fun_mul (hasDerivAt_id' _)).div_const r).add_const (log g)
  rw [hder.deriv]
  field_simp
  ring

/-- The third-law enthalpy computed from pressures wrong by the factor g equals the true vaporisation enthalpy at the reference temperature t0 minus r·T·log g. -/
theorem third_law_enthalpy_shift_by_constant_pressure_factor (u A B C r g t0 Gm lnK : ℝ) (hu : 0 < u) (hA : 0 < A) (hB : 0 < B) (hC : 0 < C)
    (hr : 0 < r) (hg : 0 < g) (ht0 : 0 < t0) (eGm : Gm = A + C / u - (B - C * log u) / u)
    (elnK : lnK = (-Gm) * u / r) :
    ((-(Gm - (A + C * t0))) * u - r * (lnK + log g)) / u = A + C * t0 - r * log g / u := by
  subst elnK eGm
  field_simp
  ring

/-- If the ratio of apparent to true pressure is exp(q·T), the second-law enthalpy equals the true vaporisation enthalpy at T plus r·q·T². -/
theorem second_law_enthalpy_shift_by_exponential_pressure_factor (u A B C r q Hm : ℝ) (hu : 0 < u) (hA : 0 < A) (hB : 0 < B) (hC : 0 < C) (hr : 0 < r)
    (hq : 0 < q) (eHm : Hm = A + C / u) :
    (-r) * deriv (fun u ↦ (-(A + C / u - (B - C * log u) / u)) * u / r + q / u) u = Hm + r * q / u ^ 2 := by
  subst eHm
  have hder : HasDerivAt (fun u ↦ (-(A + C / u - (B - C * log u) / u)) * u / r + q / u) _ u :=
    ((((((hasDerivAt_const _ C).fun_div (hasDerivAt_id' _) (by positivity)).const_add A).fun_sub (((((hasDerivAt_id' _).log (by positivity)).const_mul C).const_sub B).fun_div (hasDerivAt_id' _) (by positivity))).fun_neg.fun_mul (hasDerivAt_id' _)).div_const r).fun_add ((hasDerivAt_const _ q).fun_div (hasDerivAt_id' _) (by positivity))
  rw [hder.deriv]
  field_simp
  ring

/-- If the ratio of apparent to true pressure varies as 1/T, as when the ion current is plotted without multiplying it by T, the second-law enthalpy is lower than the true vaporisation enthalpy by r·T. -/
theorem second_law_enthalpy_lowered_by_inverse_temperature_factor (u A B C r Hm : ℝ) (hu : 0 < u) (hA : 0 < A) (hB : 0 < B) (hC : 0 < C) (hr : 0 < r)
    (eHm : Hm = A + C / u) :
    (-r) * deriv (fun u ↦ (-(A + C / u - (B - C * log u) / u)) * u / r + log u) u = Hm - r / u := by
  subst eHm
  have hder : HasDerivAt (fun u ↦ (-(A + C / u - (B - C * log u) / u)) * u / r + log u) _ u :=
    ((((((hasDerivAt_const _ C).fun_div (hasDerivAt_id' _) (by positivity)).const_add A).fun_sub (((((hasDerivAt_id' _).log (by positivity)).const_mul C).const_sub B).fun_div (hasDerivAt_id' _) (by positivity))).fun_neg.fun_mul (hasDerivAt_id' _)).div_const r).fun_add ((hasDerivAt_id' _).log (by positivity))
  rw [hder.deriv]
  field_simp
  ring

end VaporisationEnthalpyOfGermaniumFromMiscalibrated
